import Mathlib

/-!
# Share of Rayleigh scatter in a forward cone

A collimated beam crosses glass and is scattered by irregularities much smaller than the wavelength, with isotropic polarisability. Their scattered powers add, and each irregularity radiates as a dipole along the local field. Only single scattering is counted, and absorption and surface reflections are left out. A round cone centred on the forward beam direction receives the share 1/2 − (3 cos th + cos³ th)/8 of the scattered power. Here th is the half-angle of the cone, in radians, measured inside the glass, and u is the cosine of this half-angle.
-/

open Real

namespace ShareOfRayleighScatterInA

/-- For positive u, the cone's share of the scattered power in the factored form (1 − u)(4 + u + u²)/8 equals the expanded form 1/2 − (3u + u³)/8. -/
theorem cone_share_factored_eq_expanded (u : ℝ) (hu : 0 < u) :
    (1 - u) * (4 + u + u ^ 2) / 8 = 1 / 2 - (3 * u + u ^ 3) / 8 := by
  ring

/-- For a positive half-angle th, the derivative of the cone's share with respect to th is (3/8) sin th (1 + cos² th). -/
theorem deriv_cone_share_wrt_half_angle (th : ℝ) (hth : 0 < th) :
    deriv (fun th ↦ 1 / 2 - (3 * cos th + (cos th) ^ 3) / 8) th = 3 / 8 * sin th * (1 + (cos th) ^ 2) := by
  have hder : HasDerivAt (fun th ↦ 1 / 2 - (3 * cos th + (cos th) ^ 3) / 8) _ th :=
    ((((hasDerivAt_id' _).cos.const_mul 3).fun_add ((hasDerivAt_id' _).cos.fun_pow 3)).div_const 8).const_sub (1 / 2)
  rw [hder.deriv]
  ring

end ShareOfRayleighScatterInA
